import Mathlib

/-!
# Rydberg resonances and their vibrational coupling in indirect dissociative recombination

In indirect dissociative recombination, an electron gives one vibrational quantum to a ground-state molecular ion and is captured into a Rydberg state, which can then dissociate. The ion vibrates harmonically with reduced mass Mm and angular frequency w; hb is ħ. To leading order the neutral molecule vibrates identically.

With clamped nuclei the bound electron has energy −Rr/(nn − m0 − s·x)². Here Rr is the Rydberg energy, nn the principal quantum number (treated as continuous), x the bond's displacement from equilibrium, m0 the equilibrium quantum defect, and s the defect's constant derivative with respect to bond length, taken positive. Dd is the level spacing, 2·Rr/(nn − m0)³.

With x₀ = √(hb/(2·Mm·w)), the capture coupling is the nuclear kinetic energy's cross term: −hb²/Mm times two matrix elements of the bond-length derivative, taken as given: √Dd·s/(hb·w) (electronic) and 1/(2x₀) (vibrational).
-/

open Real

namespace RydbergResonancesAndTheirVibrationalCoupling

/-- The resonance energy hb·w − Rr/(nn − m0)², measured from the ion's vibrational ground level, has derivative 2·Rr/(nn − m0)³ with respect to the principal quantum number nn. This derivative is the level spacing. -/
theorem rydberg_resonance_spacing (hb w Rr nn m0 : ℝ) (hhb : 0 < hb) (hw : 0 < w) (hRr : 0 < Rr) (hnn : 0 < nn)
    (hm0 : 0 < m0) (hne : (nn - m0) ^ 2 ≠ 0) (hne1 : (nn - m0) ^ 3 ≠ 0) :
    deriv (fun nn ↦ hb * w - Rr / (nn - m0) ^ 2) nn = 2 * Rr / (nn - m0) ^ 3 := by
  have hder : HasDerivAt (fun nn ↦ hb * w - Rr / (nn - m0) ^ 2) _ nn :=
    ((hasDerivAt_const _ Rr).fun_div (((hasDerivAt_id' _).sub_const m0).fun_pow 2) hne).const_sub (hb * w)
  rw [hder.deriv]
  grind

/-- At equilibrium, x = 0, the derivative of the bound electron's energy with respect to the bond displacement x is −2·Rr/(nn − m0)³ · s, that is, minus the level spacing times the slope of the quantum defect. -/
theorem rydberg_energy_slope_at_equilibrium (s Rr nn m0 : ℝ) (hs : 0 < s) (hRr : 0 < Rr) (hnn : 0 < nn) (hm0 : 0 < m0)
    (hne : (nn - m0 - s * 0) ^ 2 ≠ 0) (hne1 : (nn - m0) ^ 3 ≠ 0) :
    deriv (fun x ↦ (-Rr) / (nn - m0 - s * x) ^ 2) 0 = (-2) * Rr / (nn - m0) ^ 3 * s := by
  have hder : HasDerivAt (fun x ↦ (-Rr) / (nn - m0 - s * x) ^ 2) _ 0 :=
    (hasDerivAt_const _ (-Rr)).fun_div ((((hasDerivAt_id' _).const_mul s).const_sub (nn - m0)).fun_pow 2) (by positivity)
  rw [hder.deriv]
  grind

/-- The product of −hb²/Mm, the electronic factor √Dd·s/(hb·w) and the vibrational factor 1/(2x₀) equals −√Dd·s·x₀, where x₀ = √(hb/(2·Mm·w)). -/
theorem nonadiabatic_coupling_product_simplifies (s hb Mm w Dd : ℝ) (hs : 0 < s) (hhb : 0 < hb) (hMm : 0 < Mm) (hw : 0 < w) (hDd : 0 < Dd) :
    (-(hb ^ 2 / Mm)) * √Dd * s / (hb * w) / (2 * √(hb / (2 * Mm * w))) = (-√Dd) * s * √(hb / (2 * Mm * w)) := by
  grind

end RydbergResonancesAndTheirVibrationalCoupling
